import Mathlib

/-!
# Gutzwiller factors, momentum distribution and dispersion in the t–J model

The t–J model (hopping tt, exchange JJ, no density–density term) is treated in a paramagnetic Fermi sea with double occupancy projected out. L is the number of sites, d the hole doping, and (1−d)/2 the density per spin. In the Gutzwiller approximation, projection multiplies hopping and exchange expectation values by factors obtained from counting configurations: g_t = holes/(sites − up electrons) and, for large L, g_s = 4/(1+d)². An unprojected occupation f (0 or 1) becomes n(k) = (1−d)/2 + g_t·(f − (1−d)/2).

On the square lattice of unit spacing, with ga = g_t and gb = g_s, the energy per site is −4·ga·tt·(χx+χy) − (3/2)·gb·JJ·(χx²+χy²). Here χx and χy are the unprojected nearest-neighbour bond amplitudes per spin, both equal to ch before variation. The variable w is the total occupation change per spin at wave vectors ±(kx, ky), divided by L.
-/

open Real

namespace GutzwillerFactorsMomentumDistributionAndDispersion

/-- With d·L holes and L(1−d)/2 up electrons on L sites, the hopping factor g_t = holes/(sites − up electrons) equals 2d/(1+d). -/
theorem hopping_factor_in_terms_of_doping (d L : ℝ) (hd : 0 < d) (hL : 0 < L) (hne : L - L * (1 - d) / 2 ≠ 0) :
    d * L / (L - L * (1 - d) / 2) = 2 * d / (1 + d) := by
  grind

/-- For positive doping d, the derivative of the hopping factor g_t = 2d/(1+d) with respect to d is 2/(1+d)². -/
theorem hopping_factor_doping_derivative (d : ℝ) (hd : 0 < d) :
    deriv (fun d ↦ 2 * d / (1 + d)) d = 2 / (1 + d) ^ 2 := by
  have hder : HasDerivAt (fun d ↦ 2 * d / (1 + d)) _ d :=
    ((hasDerivAt_id' _).const_mul 2).fun_div ((hasDerivAt_id' _).const_add 1) (by positivity)
  rw [hder.deriv]
  ring

/-- For positive doping d, the derivative of the exchange factor g_s = 4/(1+d)² with respect to d is −8/(1+d)³. -/
theorem exchange_factor_doping_derivative (d : ℝ) (hd : 0 < d) :
    deriv (fun d ↦ 4 / (1 + d) ^ 2) d = (-8) / (1 + d) ^ 3 := by
  have hder : HasDerivAt (fun d ↦ 4 / (1 + d) ^ 2) _ d :=
    (hasDerivAt_const _ 4).fun_div (((hasDerivAt_id' _).const_add 1).fun_pow 2) (by positivity)
  rw [hder.deriv]
  field_simp
  ring

/-- For positive doping d, the ratio g_s/g_t of the exchange factor to the hopping factor is 2/[d(1+d)]. -/
theorem exchange_to_hopping_factor_ratio (d : ℝ) (hd : 0 < d) :
    4 / (1 + d) ^ 2 / (2 * d / (1 + d)) = 2 / (d * (1 + d)) := by
  field_simp
  ring

/-- For an occupied wave vector (f = 1), the expression for the projected momentum distribution n(k) with g_t = 2d/(1+d) equals (1+d)/2. -/
theorem momentum_distribution_inside_fermi_sea (d : ℝ) (hd : 0 < d) :
    (1 - d) / 2 + 2 * d / (1 + d) * (1 - (1 - d) / 2) = (1 + d) / 2 := by
  field_simp
  ring

/-- For an unoccupied wave vector (f = 0), the expression for the projected momentum distribution n(k) with g_t = 2d/(1+d) equals (1−d)²/[2(1+d)]. -/
theorem momentum_distribution_outside_fermi_sea (d : ℝ) (hd : 0 < d) :
    (1 - d) / 2 - 2 * d / (1 + d) * (1 - d) / 2 = (1 - d) ^ 2 / (2 * (1 + d)) := by
  field_simp
  ring

/-- The values of n(k) inside and outside the Fermi sea, weighted by the occupied fraction (1−d)/2 and the unoccupied fraction (1+d)/2 of the Brillouin zone, add up to the density per spin (1−d)/2. -/
theorem momentum_distribution_average_eq_density_per_spin (d : ℝ) (hd : 0 < d) :
    (1 - d) / 2 * (1 + d) / 2 + (1 + d) / 2 * (1 - d) ^ 2 / (2 * (1 + d)) = (1 - d) / 2 := by
  field_simp
  ring

/-- With χx = ch + w·cos kx, χy = ch + w·cos ky and the Gutzwiller factors held fixed, the derivative of the energy per site with respect to w at w = 0 is 2ε. Here 2 counts the spins, ε = −2·t_eff·(cos kx + cos ky), and t_eff = ga·tt + (3/4)·gb·JJ·ch. -/
theorem energy_occupation_derivative_eq_twice_dispersion (tt JJ ga gb ch kx ky : ℝ) (htt : 0 < tt) (hJJ : 0 < JJ) (hga : 0 < ga) (hgb : 0 < gb)
    (hch : 0 < ch) :
    deriv (fun w ↦ (-4) * ga * tt * (2 * ch + w * cos kx + w * cos ky) - 3 / 2 * gb * JJ * ((ch + w * cos kx) ^ 2 + (ch + w * cos ky) ^ 2)) 0 = 2 * (-2) * (ga * tt + 3 / 4 * gb * JJ * ch) * (cos kx + cos ky) := by
  have hder : HasDerivAt (fun w ↦ (-4) * ga * tt * (2 * ch + w * cos kx + w * cos ky) - 3 / 2 * gb * JJ * ((ch + w * cos kx) ^ 2 + (ch + w * cos ky) ^ 2)) _ 0 :=
    (((((hasDerivAt_id' _).mul_const (cos kx)).const_add (2 * ch)).fun_add ((hasDerivAt_id' _).mul_const (cos ky))).const_mul ((-4) * ga * tt)).fun_sub ((((((hasDerivAt_id' _).mul_const (cos kx)).const_add ch).fun_pow 2).fun_add ((((hasDerivAt_id' _).mul_const (cos ky)).const_add ch).fun_pow 2)).const_mul (3 / 2 * gb * JJ))
  rw [hder.deriv]
  ring

end GutzwillerFactorsMomentumDistributionAndDispersion
